import Mathlib

/-!
# Screening of a Metal's Work Function by a Thin Metal Layer on an Oxide

A metal layer of thickness d lies between an oxide and a second, thick metal. P1 and P2 are the work functions of the layer and the thick metal, s1 and s2 their screening lengths, e1 and e2 their relative background permittivities. W is the local vacuum level minus the common Fermi level, and its value at the oxide boundary is the effective work function.

The premises are linear screening in two continuous metals with constant densities of states and permittivities, zero oxide field, and no dipole or extra sheet charge at either boundary. In the first theorem, x is the distance from the oxide boundary into the layer. In the last, x is the layer thickness divided by the layer's screening length, d/s1.
-/

open Real

namespace ScreeningOfAMetalSWork

/-- The formula for W in the layer has zero derivative with respect to x at the oxide boundary, x = 0. -/
theorem layer_profile_slope_zero_at_oxide (s1 s2 e1 e2 d P1 P2 : ℝ) (hs1 : 0 < s1) (hs2 : 0 < s2) (he1 : 0 < e1) (he2 : 0 < e2)
    (hd : 0 < d) (hP1 : 0 < P1) (hP2 : 0 < P2) :
    deriv (fun x ↦ P1 + (P2 - P1) / (cosh (d / s1) + e1 * s2 / (e2 * s1) * sinh (d / s1)) * cosh (x / s1)) 0 = 0 := by
  have hder : HasDerivAt (fun x ↦ P1 + (P2 - P1) / (cosh (d / s1) + e1 * s2 / (e2 * s1) * sinh (d / s1)) * cosh (x / s1)) _ 0 :=
    (((hasDerivAt_id' _).div_const s1).cosh.const_mul ((P2 - P1) / (cosh (d / s1) + e1 * s2 / (e2 * s1) * sinh (d / s1)))).const_add P1
  rw [hder.deriv]
  norm_num

/-- At zero layer thickness, the formula for the effective work function minus P1 gives the full difference P2 − P1. -/
theorem work_function_shift_at_zero_thickness (s1 s2 e1 e2 P1 P2 : ℝ) (hs1 : 0 < s1) (hs2 : 0 < s2) (he1 : 0 < e1) (he2 : 0 < e2)
    (hP1 : 0 < P1) (hP2 : 0 < P2)
    (hne : cosh (0 / s1) + e1 * s2 / (e2 * s1) * sinh (0 / s1) ≠ 0) :
    (P2 - P1) / (cosh (0 / s1) + e1 * s2 / (e2 * s1) * sinh (0 / s1)) = P2 - P1 := by
  norm_num

/-- For positive x, cosh x + sinh x equals exp x. The sum is the denominator of the work function shift when e1·s2/(e2·s1) = 1. -/
theorem matched_screening_denominator_eq_exp (x : ℝ) (hx : 0 < x) :
    cosh x + sinh x = exp x := by
  norm_num

end ScreeningOfAMetalSWork
